import Mathlib

/-!
# Two algebraic identities behind the three-boson Laughlin state as a Jack polynomial

Three bosons in the lowest Landau level at filling 1/r have the Laughlin state ∏(zᵢ−zⱼ)ʳ, r even, with root partition λ = (2r, r, 0). Jack polynomials are eigenfunctions of H = Σᵢ Dᵢ² + β Σ_{i<j} wᵢⱼ(Dᵢ−Dⱼ), where Dᵢ = zᵢ∂/∂zᵢ and wᵢⱼ = (zᵢ+zⱼ)/(zᵢ−zⱼ). On the symmetric monomial with exponents κ₁ ≥ κ₂ ≥ κ₃, the diagonal coefficient of H is E_κ = κ₁² + κ₂² + κ₃² + 2β(κ₁−κ₃).

In the theorems all variables are real. br is β = −(r−1)/2, the inverse of the Jack parameter α. u1, u2, u3 are exponents μ with the same total as λ, and s1 = 2r − u1 and s2 = 3r − u1 − u2 are the amounts by which their partial sums fall below those of λ. z1, z2, z3 are the particle coordinates, taken positive here, and w12, w13, w23 are the wᵢⱼ.
-/

open Real

namespace TwoAlgebraicIdentitiesBehindTheThree

/-- For β = −(r−1)/2, the root λ = (2r, r, 0) and μ = (u1, u2, u3) = (2r − s1, r + s1 − s2, s2), with r, s1, s2 positive, the difference E_λ − E_μ equals s1(1 + u1 − u2) + s2(1 + u2 − u3). -/
theorem root_eigenvalue_difference_as_sum_over_partial_sum_deficits (r s1 s2 br u1 u2 u3 : ℝ) (hr : 0 < r) (hs1 : 0 < s1) (hs2 : 0 < s2)
    (ebr : br = (-(r - 1)) / 2) (eu1 : u1 = 2 * r - s1) (eu2 : u2 = r + s1 - s2)
    (eu3 : u3 = s2) :
    (2 * r) ^ 2 + r ^ 2 + 2 * br * 2 * r - (u1 ^ 2 + u2 ^ 2 + u3 ^ 2 + 2 * br * (u1 - u3)) = s1 * (1 + u1 - u2) + s2 * (1 + u2 - u3) := by
  subst eu3 eu2 eu1 ebr
  ring

/-- For three distinct positive coordinates, the pair factors wᵢⱼ = (zᵢ+zⱼ)/(zᵢ−zⱼ) satisfy w12·w13 − w12·w23 + w13·w23 = 1. -/
theorem three_particle_pair_factor_products_sum_to_one (z1 z2 z3 w12 w13 w23 : ℝ) (hz1 : 0 < z1) (hz2 : 0 < z2) (hz3 : 0 < z3)
    (hne : z1 - z2 ≠ 0) (hne1 : z1 - z3 ≠ 0) (hne2 : z2 - z3 ≠ 0)
    (ew12 : w12 = (z1 + z2) / (z1 - z2)) (ew13 : w13 = (z1 + z3) / (z1 - z3))
    (ew23 : w23 = (z2 + z3) / (z2 - z3)) :
    w12 * w13 - w12 * w23 + w13 * w23 = 1 := by
  subst ew23 ew13 ew12
  field_simp
  ring

end TwoAlgebraicIdentitiesBehindTheThree
